import Mathlib

/-!
# Preferential sputtering of a binary crystal: surface composition and removal flux

An ion beam etches a crystal of species A and B (such as GaN under Ar⁺) with bulk atomic fractions xa and xb = 1−xa. A uniformly mixed surface layer holds a fixed number Nl of atoms per unit area. Bulk material replaces removed atoms, without diffusion or redeposition.

With u the layer's B fraction, A and B leave at fluxes ka·(1−u) and kb·u, totalling Ru. The positive constants ka and kb are removal coefficients (yield times ion flux). The balance for B is Nl·du/dt = xb·Ru − kb·u.

Ks abbreviates xb·ka + xa·kb, and cs = xb·ka/Ks is the steady B fraction. At time t after the beam starts, ct is the B fraction and Rt the total removal flux. Rzero = xa·ka + xb·kb and Rinf = ka·kb/Ks are the total removal fluxes of the fresh and steady surfaces.
-/

open Real

namespace PreferentialSputteringOfABinaryCrystal

/-- At the steady composition, the removal fluxes of A and B are in the bulk ratio xa/xb. -/
theorem steady_removal_flux_ratio_eq_bulk_ratio (xa ka kb xb Ks cs : ℝ) (hxa : 0 < xa) (hka : 0 < ka) (hkb : 0 < kb) (hne : Ks ≠ 0)
    (hne1 : kb * cs ≠ 0) (hne2 : xb ≠ 0) (exb : xb = 1 - xa) (eKs : Ks = xb * ka + xa * kb)
    (ecs : cs = xb * ka / Ks) :
    ka * (1 - cs) / (kb * cs) = xa / xb := by
  subst ecs eKs exb
  grind

/-- The steady ratio of A to B in the layer is the bulk ratio xa/xb multiplied by kb/ka. -/
theorem steady_surface_composition_ratio (xa ka kb xb Ks cs : ℝ) (hxa : 0 < xa) (hka : 0 < ka) (hkb : 0 < kb) (hne : Ks ≠ 0)
    (hne1 : cs ≠ 0) (hne2 : xb ≠ 0) (exb : xb = 1 - xa) (eKs : Ks = xb * ka + xa * kb)
    (ecs : cs = xb * ka / Ks) :
    (1 - cs) / cs = xa / xb * (kb / ka) := by
  subst ecs eKs exb
  field_simp
  ring

/-- The net flux of B into the layer equals −Ks times the deviation of the B fraction from its steady value cs. -/
theorem net_flux_proportional_to_deviation_from_steady_fraction (xa ka kb u xb Ks Ru cs : ℝ) (hxa : 0 < xa) (hka : 0 < ka) (hkb : 0 < kb) (hne : Ks ≠ 0)
    (exb : xb = 1 - xa) (eKs : Ks = xb * ka + xa * kb) (eRu : Ru = ka * (1 - u) + kb * u)
    (ecs : cs = xb * ka / Ks) :
    xb * Ru - kb * u = (-Ks) * (u - cs) := by
  subst ecs eRu eKs exb
  field_simp
  ring

/-- For t > 0, the B fraction ct = cs + (xb − cs)·exp(−Ks·t/Nl) satisfies the balance for B: Nl times its time derivative equals xb·Rt − kb·ct. -/
theorem exponential_relaxation_satisfies_balance (xa ka kb Nl t xb Ks cs ct Rt : ℝ) (hxa : 0 < xa) (hka : 0 < ka) (hkb : 0 < kb)
    (hNl : 0 < Nl) (ht : 0 < t) (hne : Ks ≠ 0) (hne1 : (1 - xa) * ka + xa * kb ≠ 0)
    (exb : xb = 1 - xa) (eKs : Ks = xb * ka + xa * kb) (ecs : cs = xb * ka / Ks)
    (ect : ct = cs + (xb - cs) * exp ((-Ks) * t / Nl)) (eRt : Rt = ka * (1 - ct) + kb * ct) :
    Nl * deriv (fun t ↦ (1 - xa) * ka / ((1 - xa) * ka + xa * kb) + (1 - xa - (1 - xa) * ka / ((1 - xa) * ka + xa * kb)) * exp ((-((1 - xa) * ka + xa * kb)) * t / Nl)) t = xb * Rt - kb * ct := by
  subst eRt ect ecs eKs exb
  have hder : HasDerivAt (fun t ↦ (1 - xa) * ka / ((1 - xa) * ka + xa * kb) + (1 - xa - (1 - xa) * ka / ((1 - xa) * ka + xa * kb)) * exp ((-((1 - xa) * ka + xa * kb)) * t / Nl)) _ t :=
    ((((hasDerivAt_id' _).const_mul (-((1 - xa) * ka + xa * kb))).div_const Nl).exp.const_mul (1 - xa - (1 - xa) * ka / ((1 - xa) * ka + xa * kb))).const_add ((1 - xa) * ka / ((1 - xa) * ka + xa * kb))
  rw [hder.deriv]
  field_simp
  ring

/-- At t = 0, the exponential expression for the layer's B fraction equals the bulk fraction xb. -/
theorem exponential_relaxation_starts_at_bulk_fraction (xa ka kb Nl xb : ℝ) (hxa : 0 < xa) (hka : 0 < ka) (hkb : 0 < kb) (hNl : 0 < Nl)
    (hne : (1 - xa) * ka + xa * kb ≠ 0) (exb : xb = 1 - xa) :
    (1 - xa) * ka / ((1 - xa) * ka + xa * kb) + (1 - xa - (1 - xa) * ka / ((1 - xa) * ka + xa * kb)) * exp ((-((1 - xa) * ka + xa * kb)) * 0 / Nl) = xb := by
  subst exb
  norm_num

/-- At the steady composition, the removal fluxes of A and B add up to Rinf = ka·kb/Ks. -/
theorem steady_total_removal_flux (xa ka kb xb Ks Rinf cs : ℝ) (hxa : 0 < xa) (hka : 0 < ka) (hkb : 0 < kb) (hne : Ks ≠ 0)
    (exb : xb = 1 - xa) (eKs : Ks = xb * ka + xa * kb) (eRinf : Rinf = ka * kb / Ks)
    (ecs : cs = xb * ka / Ks) :
    ka * (1 - cs) + kb * cs = Rinf := by
  subst ecs eRinf eKs exb
  grind

/-- The reciprocal of the steady total removal flux is the sum of the reciprocals of the removal coefficients, weighted by the bulk fractions. -/
theorem reciprocal_of_steady_total_flux (xa ka kb xb Ks Rinf : ℝ) (hxa : 0 < xa) (hka : 0 < ka) (hkb : 0 < kb) (hne : Ks ≠ 0)
    (hne1 : Rinf ≠ 0) (exb : xb = 1 - xa) (eKs : Ks = xb * ka + xa * kb)
    (eRinf : Rinf = ka * kb / Ks) :
    1 / Rinf = xa / ka + xb / kb := by
  subst eRinf eKs exb
  field_simp
  ring

/-- The total removal flux of the fresh surface minus that of the steady surface equals xa·xb·(kb − ka)²/Ks. -/
theorem initial_minus_steady_total_flux (xa ka kb xb Ks Rinf Rzero : ℝ) (hxa : 0 < xa) (hka : 0 < ka) (hkb : 0 < kb)
    (hne : Ks ≠ 0) (exb : xb = 1 - xa) (eKs : Ks = xb * ka + xa * kb)
    (eRinf : Rinf = ka * kb / Ks) (eRzero : Rzero = xa * ka + xb * kb) :
    Rzero - Rinf = xa * xb * (kb - ka) ^ 2 / Ks := by
  subst eRzero eRinf eKs exb
  grind

end PreferentialSputteringOfABinaryCrystal
